import Mathlib

/-!
# Landau–de Gennes theory of the isotropic–nematic transition in an electric field

A uniform nematic with symmetric traceless order tensor Q has the mean-field free-energy density Aa·Tr(Q²)/2 − Bb·Tr(Q³)/3 + Cc·(Tr(Q²))²/4 − hh·(e·Qe). Here Aa = a(T−T*) at temperature T, with positive constants a, T*, Bb, Cc. An electric field E along the unit vector e gives hh = ε₀ΔεE²/2, where ΔεQ is the anisotropic relative permittivity.

For uniaxial states Q = S(ee−I/3), the free-energy density is f(S) = Aa·S²/3 − 2Bb·S³/27 + Cc·S⁴/9 − 2hh·S/3. It is stationary where H(S) = Aa·S − Bb·S²/3 + 2Cc·S³/3 equals hh.

Sv is the order parameter S, and HS is H(Sv). ANI is Aa at the zero-field transition. Acr, Scr, hcr are Aa, S, hh at the critical point ending paranematic–nematic coexistence. Further, x = S−Scr and dd = √(Bb²−24Aa·Cc). Stiffnesses are second derivatives of the free-energy density along normalised modes of Q; kbi is the biaxial stiffness.
-/

open Real

namespace LandauDeGennesTheoryOfThe

/-- At zero field, for positive Aa and Sv, the uniaxial free-energy density equals (Aa − ANI)·Sv²/3 plus the square term Cc·Sv²·(Sv − Bb/(3Cc))²/9, where ANI = Bb²/(27Cc). -/
theorem zero_field_free_energy_completed_square (Aa Bb Cc Sv ANI : ℝ) (hAa : 0 < Aa) (hBb : 0 < Bb) (hCc : 0 < Cc) (hSv : 0 < Sv)
    (eANI : ANI = Bb ^ 2 / (27 * Cc)) :
    Aa * Sv ^ 2 / 3 - 2 * Bb * Sv ^ 3 / 27 + Cc * Sv ^ 4 / 9 - 2 * 0 * Sv / 3 = (Aa - ANI) * Sv ^ 2 / 3 + Cc * Sv ^ 2 * (Sv - Bb / (3 * Cc)) ^ 2 / 9 := by
  subst eANI
  field_simp
  ring

/-- For positive Aa and hh, expanding the free-energy density about Scr = Bb/(6Cc) leaves no cubic term: f(Scr + x) − f(Scr) = (Aa − Acr)·x²/3 + Cc·x⁴/9 − 2(hh − Scr·(Aa − ANI))·x/3. -/
theorem shift_to_critical_order_removes_cubic_term (Aa Bb Cc hh x ANI Acr Scr : ℝ) (hAa : 0 < Aa) (hBb : 0 < Bb) (hCc : 0 < Cc)
    (hhh : 0 < hh) (eANI : ANI = Bb ^ 2 / (27 * Cc)) (eAcr : Acr = Bb ^ 2 / (18 * Cc))
    (eScr : Scr = Bb / (6 * Cc)) :
    Aa * (Scr + x) ^ 2 / 3 - 2 * Bb * (Scr + x) ^ 3 / 27 + Cc * (Scr + x) ^ 4 / 9 - 2 * hh * (Scr + x) / 3 - (Aa * Scr ^ 2 / 3 - 2 * Bb * Scr ^ 3 / 27 + Cc * Scr ^ 4 / 9 - 2 * hh * Scr / 3) = (Aa - Acr) * x ^ 2 / 3 + Cc * x ^ 4 / 9 - 2 * (hh - Scr * (Aa - ANI)) * x / 3 := by
  subst eScr eAcr eANI
  field_simp
  ring

/-- The critical values Acr = Bb²/(18Cc), Scr = Bb/(6Cc) and hcr = Bb³/(324Cc²) satisfy the stationarity condition H(S) = hh. -/
theorem critical_point_satisfies_equation_of_state (Bb Cc Acr Scr hcr : ℝ) (hBb : 0 < Bb) (hCc : 0 < Cc) (eAcr : Acr = Bb ^ 2 / (18 * Cc))
    (eScr : Scr = Bb / (6 * Cc)) (ehcr : hcr = Bb ^ 3 / (324 * Cc ^ 2)) :
    Acr * Scr - Bb * Scr ^ 2 / 3 + 2 * Cc * Scr ^ 3 / 3 = hcr := by
  subst ehcr eScr eAcr
  field_simp
  ring

/-- For positive Aa and Sv, the biaxial stiffness kbi = Aa + 2Bb·Sv/3 + 2Cc·Sv²/3 equals H(Sv)/Sv + Bb·Sv. -/
theorem biaxial_stiffness_from_equation_of_state (Aa Bb Cc Sv HS kbi : ℝ) (hAa : 0 < Aa) (hBb : 0 < Bb) (hCc : 0 < Cc) (hSv : 0 < Sv)
    (eHS : HS = Aa * Sv - Bb * Sv ^ 2 / 3 + 2 * Cc * Sv ^ 3 / 3)
    (ekbi : kbi = Aa + 2 * Bb * Sv / 3 + 2 * Cc * Sv ^ 2 / 3) :
    HS / Sv + Bb * Sv = kbi := by
  subst ekbi eHS
  field_simp
  ring

/-- For dd > 0 and Aa = (Bb² − dd²)/(24Cc), the amplitude stiffness Aa − 2Bb·S/3 + 2Cc·S² of the zero-field nematic state S = (Bb + dd)/(4Cc) equals (Bb + dd)·dd/(12Cc). -/
theorem amplitude_stiffness_of_zero_field_nematic (Bb Cc dd : ℝ) (hBb : 0 < Bb) (hCc : 0 < Cc) (hdd : 0 < dd) :
    (Bb ^ 2 - dd ^ 2) / (24 * Cc) - 2 * Bb * ((Bb + dd) / (4 * Cc)) / 3 + 2 * Cc * ((Bb + dd) / (4 * Cc)) ^ 2 = (Bb + dd) * dd / (12 * Cc) := by
  field_simp
  ring

/-- For Aa > 0, the squared jump between coexisting order parameters, written as the square of their sum Bb/(3Cc) minus four times their product 3(Aa − ANI)/(2Cc), equals 6(Acr − Aa)/Cc. -/
theorem squared_order_parameter_jump_at_coexistence (Aa Bb Cc ANI Acr : ℝ) (hAa : 0 < Aa) (hBb : 0 < Bb) (hCc : 0 < Cc)
    (eANI : ANI = Bb ^ 2 / (27 * Cc)) (eAcr : Acr = Bb ^ 2 / (18 * Cc)) :
    (Bb / (3 * Cc)) ^ 2 - 6 * (Aa - ANI) / Cc = 6 * (Acr - Aa) / Cc := by
  subst eAcr eANI
  ring

/-- At the critical point, the stiffness Aa − Bb·S/3 + 2Cc·S²/3 for tilting the director equals Bb²/(54Cc). -/
theorem tilt_stiffness_at_critical_point (Bb Cc Acr Scr : ℝ) (hBb : 0 < Bb) (hCc : 0 < Cc) (eAcr : Acr = Bb ^ 2 / (18 * Cc))
    (eScr : Scr = Bb / (6 * Cc)) :
    Acr - Bb * Scr / 3 + 2 * Cc * Scr ^ 2 / 3 = Bb ^ 2 / (54 * Cc) := by
  subst eScr eAcr
  field_simp
  ring

/-- At the critical point, the biaxial stiffness Aa + 2Bb·S/3 + 2Cc·S²/3 equals 5Bb²/(27Cc). -/
theorem biaxial_stiffness_at_critical_point (Bb Cc Acr Scr : ℝ) (hBb : 0 < Bb) (hCc : 0 < Cc) (eAcr : Acr = Bb ^ 2 / (18 * Cc))
    (eScr : Scr = Bb / (6 * Cc)) :
    Acr + 2 * Bb * Scr / 3 + 2 * Cc * Scr ^ 2 / 3 = 5 * Bb ^ 2 / (27 * Cc) := by
  subst eScr eAcr
  field_simp
  ring

/-- The linear-response value hh/Aa of the order parameter, evaluated at the critical point, is one third of the critical order parameter Scr. -/
theorem linear_response_gives_third_of_critical_order (Bb Cc Acr Scr hcr : ℝ) (hBb : 0 < Bb) (hCc : 0 < Cc) (eAcr : Acr = Bb ^ 2 / (18 * Cc))
    (eScr : Scr = Bb / (6 * Cc)) (ehcr : hcr = Bb ^ 3 / (324 * Cc ^ 2)) :
    hcr / Acr = Scr / 3 := by
  subst ehcr eScr eAcr
  field_simp
  ring

end LandauDeGennesTheoryOfThe
